import Mathlib

/-!
# Classical conductance and transmission eigenvalue drift in a disordered wire

A phase-coherent disordered wire carries non-interacting electrons in equivalent, fully mixed modes, with time-reversal symmetry and no spin-orbit scattering. Its conductance, in units of 2e²/h, is the sum of its transmission eigenvalues Tₙ.

In the first theorem, x is the wire length, s the mean free path and w the number of modes per spin, treated as a positive real. The classical conductance is w/(1 + x/s).

In the second, a = Tₙ and b = Tₘ are distinct transmission eigenvalues. Adding a weakly scattering slice of thickness δL shifts Tₙ. In perturbation theory, Tₘ contributes to the mean shift through the diagonal term, −b, and the second-order term, b(2 − a − b)/(a − b). Both are taken as given and are in units of εTₙ, where ε = δL/((w + 1)s).
-/

open Real

namespace ClassicalConductanceAndTransmissionEigenvalueDrift

/-- The derivative of the classical conductance w/(1 + x/s) with respect to the wire length x equals minus the square of that conductance, divided by the product of the mode number w and the mean free path s. -/
theorem classical_conductance_derivative (x s w : ℝ) (hx : 0 < x) (hs : 0 < s) (hw : 0 < w) :
    deriv (fun x ↦ w / (1 + x / s)) x = (-(w / (1 + x / s)) ^ 2) / (w * s) := by
  have hder : HasDerivAt (fun x ↦ w / (1 + x / s)) _ x :=
    (hasDerivAt_const _ w).fun_div (((hasDerivAt_id' _).div_const s).const_add 1) (by positivity)
  rw [hder.deriv]
  field_simp
  ring

/-- For distinct positive transmission eigenvalues a and b, the diagonal and second-order terms that b contributes to the mean shift of a add up to 2(1 − a)b/(a − b). -/
theorem eigenvalue_drift_pair_terms_combine (a b : ℝ) (ha : 0 < a) (hb : 0 < b) (hne : a - b ≠ 0) :
    (-b) + b * (2 - a - b) / (a - b) = 2 * (1 - a) * b / (a - b) := by
  field_simp
  ring

end ClassicalConductanceAndTransmissionEigenvalueDrift
